import Mathlib

/-!
# Oxygen transfer at an oxide–SiO₂ interface

An oxide lies on SiO₂. Its formula unit has mass Ma and p oxygen atoms, its mass density is r, and lam is a common factor multiplying the formula's indexes. The adjoining layers of oxide and SiO₂ initially hold sA and sB oxygen atoms per unit area, respectively. N oxygen ions per unit area, each of charge −qs, move into SiO₂, leaving opposite charge behind. The charges form two sheets with no field outside them, at distances d (oxide) and d_S (SiO₂) from the interface. With the corresponding relative permittivities κ and κ_S, ls = d/κ + d_S/κ_S; e0 is the vacuum permittivity. The model takes N to minimize the energy per unit area U(N) = (Ks/2)(sA − sB − 2N)² + qs²·ls·N²/(2·e0), where Ks is an assumed stiffness. Write f = 4Ks/(4Ks + qs²·ls/e0). All variables in the theorems are positive.
-/

open Real

namespace OxygenTransferAtAnOxideSio

/-- The number of oxygen atoms per unit volume, p·r/Ma, is unchanged when the oxygen index p and the formula-unit mass Ma are both multiplied by lam. -/
theorem oxygen_density_independent_of_formula_unit (p r Ma lam : ℝ) (hp : 0 < p) (hr : 0 < r) (hMa : 0 < Ma) (hlam : 0 < lam) :
    lam * p * r / (lam * Ma) = p * r / Ma := by
  field_simp

/-- The transfer N = (f/2)·sB·(sA/sB − 1) satisfies 2Ks·(sA − sB − 2N) = (qs²·ls/e0)·N, the equation for a stationary point of the energy U. -/
theorem transfer_satisfies_stationarity_equation (qs Ks ls e0 sA sB : ℝ) (hqs : 0 < qs) (hKs : 0 < Ks) (hls : 0 < ls) (he0 : 0 < e0)
    (hsA : 0 < sA) (hsB : 0 < sB) :
    2 * Ks * (sA - sB - 2 * (4 * Ks / (4 * Ks + qs ^ 2 * ls / e0) * sB * (sA / sB - 1) / 2)) = qs ^ 2 * ls / e0 * (4 * Ks / (4 * Ks + qs ^ 2 * ls / e0)) * sB * (sA / sB - 1) / 2 := by
  field_simp
  ring

/-- The expressions Ks/(Ks + qs²·ls/(4·e0)) and 4Ks/(4Ks + qs²·ls/e0) for the factor f are equal. -/
theorem transfer_fraction_forms_agree (qs Ks ls e0 : ℝ) (hqs : 0 < qs) (hKs : 0 < Ks) (hls : 0 < ls) (he0 : 0 < e0) :
    Ks / (Ks + qs ^ 2 * ls / (4 * e0)) = 4 * Ks / (4 * Ks + qs ^ 2 * ls / e0) := by
  field_simp

/-- After the transfer N = (f/2)·sB·(sA/sB − 1), the remaining mismatch in oxygen areal density, sA − sB − 2N, is (1 − f) times the initial mismatch sA − sB. -/
theorem transfer_removes_fraction_f_of_mismatch (qs Ks ls e0 sA sB : ℝ) (hqs : 0 < qs) (hKs : 0 < Ks) (hls : 0 < ls) (he0 : 0 < e0)
    (hsA : 0 < sA) (hsB : 0 < sB) :
    sA - sB - 2 * (4 * Ks / (4 * Ks + qs ^ 2 * ls / e0) * sB * (sA / sB - 1) / 2) = (1 - 4 * Ks / (4 * Ks + qs ^ 2 * ls / e0)) * (sA - sB) := by
  field_simp

end OxygenTransferAtAnOxideSio
